import Mathlib

/-!
# Field and breakdown voltage of a depleted charge sheet between coplanar gate and drain

A transistor's coplanar gate and drain, a gap Lq apart, flank a positive sheet charge qn_s between dielectrics of permittivities ε₁ and ε₂; ss = qn_s/(ε₁+ε₂). Depletion reaches the drain at the reach-through voltage V_rt = π·ss·Lq/2. With drain voltage V and distance x from the gate, u = V/V_rt and xi = x/Lq. The premises are the fields from two-dimensional electrostatics: E = ss·√((ℓ−x)/x) below reach-through, with depleted length ℓ = 2V/(π·ss), and E = [V/π + ss·(Lq/2−x)]/√(x(Lq−x)) above it, where fu denotes E/ss. Breakdown is taken to occur when E at the cutoff distance aa from the gate equals the critical field Es. If breakdown precedes reach-through, Ltq is the depleted length at breakdown and V5 the breakdown voltage; otherwise the breakdown voltage is V6. The two regimes cross over at ss = stq.
-/

open Real

namespace FieldAndBreakdownVoltageOfA

/-- Above reach-through, the scaled field with its gate singularity removed, √xi·fu = (u + 1 − 2xi)/(2√(1 − xi)), takes the value (u + 1)/2 at the gate, xi = 0. -/
theorem gate_edge_strength_above_reach_through (u : ℝ) (hu : 0 < u) (hne : 2 * √(1 - 0) ≠ 0) :
    (u + 1 - 2 * 0) / (2 * √(1 - 0)) = (u + 1) / 2 := by
  ring

/-- At the gate, xi = 0, the derivative of √xi·fu = (u + 1 − 2xi)/(2√(1 − xi)) with respect to xi, divided by its value there, is (u − 3)/(2(u + 1)). -/
theorem relative_slope_of_regularised_field_at_gate (u : ℝ) (hu : 0 < u) (hne : (u + 1 - 2 * 0) / (2 * √(1 - 0)) ≠ 0)
    (hne1 : 2 * √(1 - 0) ≠ 0) :
    deriv (fun xi ↦ (u + 1 - 2 * xi) / (2 * √(1 - xi))) 0 / ((u + 1 - 2 * 0) / (2 * √(1 - 0))) = (u - 3) / (2 * (u + 1)) := by
  have hder : HasDerivAt (fun xi ↦ (u + 1 - 2 * xi) / (2 * √(1 - xi))) _ 0 :=
    (((hasDerivAt_id' _).const_mul 2).const_sub (u + 1)).fun_div ((((hasDerivAt_id' _).const_sub 1).sqrt (by positivity)).const_mul 2) (by positivity)
  rw [hder.deriv]
  grind

/-- Above reach-through, the scaled field with its drain singularity removed, √(1 − xi)·fu = (u + 1 − 2xi)/(2√xi), takes the value (u − 1)/2 at the drain, xi = 1. -/
theorem drain_edge_strength_above_reach_through (u : ℝ) (hu : 0 < u) :
    (u + 1 - 2 * 1) / (2 * √1) = (u - 1) / 2 := by
  ring

/-- The scaled field above reach-through equals that of an uncharged gap, u/(2√(xi(1 − xi))), times the tilt factor 1 + (1 − 2xi)/u. -/
theorem field_eq_uncharged_gap_field_times_tilt (xi u fu : ℝ) (hxi : 0 < xi) (hu : 0 < u) (hne : 2 * √(xi * (1 - xi)) ≠ 0)
    (hne1 : √(xi * (1 - xi)) ≠ 0) (efu : fu = (u + 1 - 2 * xi) / (2 * √(xi * (1 - xi)))) :
    fu = u / 2 * (1 + (1 - 2 * xi) / u) / √(xi * (1 - xi)) := by
  subst efu
  field_simp
  ring

/-- The breakdown voltage V5 = (π·aa/2)(Es²/ss + ss) equals π·ss·Ltq/2, the voltage that depletes the length Ltq = aa·(1 + Es²/ss²). -/
theorem breakdown_voltage_eq_voltage_to_deplete_breakdown_length (aa ss Es Ltq V5 : ℝ) (haa : 0 < aa) (hss : 0 < ss) (hEs : 0 < Es)
    (eLtq : Ltq = aa * (1 + Es ^ 2 / ss ^ 2)) (eV5 : V5 = π * aa / 2 * (Es ^ 2 / ss + ss)) :
    V5 = π * ss * Ltq / 2 := by
  subst eV5 eLtq
  field_simp
  ring

/-- At the voltage V6 = π[Es·√(aa(Lq − aa)) − ss·(Lq/2 − aa)], the field of the fully depleted gap at the cutoff distance aa from the gate equals the critical field Es. -/
theorem cutoff_field_is_critical_at_fully_depleted_breakdown_voltage (Lq aa ss Es V6 : ℝ) (hLq : 0 < Lq) (haa : 0 < aa) (hss : 0 < ss) (hEs : 0 < Es)
    (hne : √(aa * (Lq - aa)) ≠ 0)
    (eV6 : V6 = π * (Es * √(aa * (Lq - aa)) - ss * (Lq / 2 - aa))) :
    (V6 / π + ss * (Lq / 2 - aa)) / √(aa * (Lq - aa)) = Es := by
  subst eV6
  field_simp
  ring

/-- When ss takes the crossover value stq = Es·√(aa/(Lq − aa)), the depleted length at breakdown, aa·(1 + Es²/ss²), equals the gap Lq. -/
theorem breakdown_length_eq_gap_at_crossover_density (Lq aa Es stq : ℝ) (hLq : 0 < Lq) (haa : 0 < aa) (hEs : 0 < Es) (hne : Lq - aa ≠ 0)
    (hne1 : stq ^ 2 ≠ 0) (estq : stq = Es * √(aa / (Lq - aa))) :
    aa * (1 + Es ^ 2 / stq ^ 2) = Lq := by
  subst estq
  grind

/-- When the cutoff distance aa is Lq·ss²/(ss² + Es²), the depleted length at breakdown, aa·(1 + Es²/ss²), equals the gap Lq. -/
theorem breakdown_length_eq_gap_at_crossover_cutoff (Lq ss Es : ℝ) (hLq : 0 < Lq) (hss : 0 < ss) (hEs : 0 < Es) :
    Lq * ss ^ 2 / (ss ^ 2 + Es ^ 2) * (1 + Es ^ 2 / ss ^ 2) = Lq := by
  field_simp

/-- At ss = Es, the voltage (π·aa/2)(Es²/ss + ss) for breakdown before reach-through equals π·aa·Es. -/
theorem breakdown_voltage_when_sheet_field_is_critical (aa Es : ℝ) (haa : 0 < aa) (hEs : 0 < Es) :
    π * aa / 2 * (Es ^ 2 / Es + Es) = π * aa * Es := by
  field_simp
  ring

end FieldAndBreakdownVoltageOfA
